import Mathlib

/-!
# Electron collection in copper plating on illuminated p-type silicon

Light enters a half-space of p-type silicon and releases electrons that deposit copper at its surface. The absorption coefficient is al, and each absorbed photon makes one electron-hole pair. A depletion layer of width w lies at the surface, and its field carries every electron made there to the surface without recombination. In the field-free silicon beyond it, electrons diffuse and recombine with a fixed lifetime, which gives the diffusion length l. The state is steady, the electron density is zero at the inner edge of the depletion layer and bounded deep in the silicon, and thermal generation is left out. Under these premises, the collected fraction, meaning the number of electrons reaching the surface per photon entering the silicon, is 1 − exp(−al·w)/(1 + al·l).
-/

open Real

namespace ElectronCollectionInCopperPlatingOn

/-- The derivative of the collected fraction with respect to the depletion width w, at fixed absorption coefficient and diffusion length, is al·exp(−al·w)/(1 + al·l). -/
theorem deriv_collected_fraction_wrt_depletion_width (al w l : ℝ) (hal : 0 < al) (hw : 0 < w) (hl : 0 < l) :
    deriv (fun w ↦ 1 - exp ((-al) * w) / (1 + al * l)) w = al * exp ((-al) * w) / (1 + al * l) := by
  have hder : HasDerivAt (fun w ↦ 1 - exp ((-al) * w) / (1 + al * l)) _ w :=
    (((hasDerivAt_id' _).const_mul (-al)).exp.div_const (1 + al * l)).const_sub 1
  rw [hder.deriv]
  ring

/-- The derivative of the collected fraction with respect to the depletion width w, divided by its derivative with respect to the diffusion length l, equals 1 + al·l, provided the latter derivative is not zero. -/
theorem ratio_of_depletion_width_and_diffusion_length_derivs (al w l : ℝ) (hal : 0 < al) (hw : 0 < w) (hl : 0 < l)
    (hne : deriv (fun l ↦ 1 - exp ((-al) * w) / (1 + al * l)) l ≠ 0) :
    deriv (fun w ↦ 1 - exp ((-al) * w) / (1 + al * l)) w / deriv (fun l ↦ 1 - exp ((-al) * w) / (1 + al * l)) l = 1 + al * l := by
  have hder1 : HasDerivAt (fun w ↦ 1 - exp ((-al) * w) / (1 + al * l)) _ w :=
    (((hasDerivAt_id' _).const_mul (-al)).exp.div_const (1 + al * l)).const_sub 1
  have hder2 : HasDerivAt (fun l ↦ 1 - exp ((-al) * w) / (1 + al * l)) _ l :=
    ((hasDerivAt_const _ (exp ((-al) * w))).fun_div (((hasDerivAt_id' _).const_mul al).const_add 1) (by positivity)).const_sub 1
  rw [hder1.deriv, hder2.deriv]
  field_simp
  ring

end ElectronCollectionInCopperPlatingOn
